import Mathlib

/-!
# Spin-swap class sums behind the 4s–3d exchange gap of Mn⁺

In Mn⁺ 3d⁵4s, one s electron couples to a high-spin d core. In the theorems, n is the number of core electrons (five for Mn⁺), treated as a positive real number. The orbitals are fixed, orthonormal and singly occupied; spins are in units of ħ. The swap of two spins is Pᵢⱼ = 1/2 + 2 sᵢ·sⱼ. For N spins with total spin S, the sum of all swaps (the class sum) is C(N) = S(S+1) + N(N−4)/4. With a common d–d exchange integral J and a common s–d integral K, the model Hamiltonian is H = Q − J·C(n) − K·(C(n+1) − C(n)), where Q collects one-electron and direct Coulomb energies. The theorems verify the algebra that evaluates these class sums for core spin n/2 and total spin (n ± 1)/2, from which the gap (n+1)K follows.
-/

open Real

namespace SpinSwapClassSumsBehindThe

/-- For n spins, the single-spin contribution 3n/4 to the squared total spin, minus 1/2 for each of the n(n−1)/2 pairs, equals −n(n−4)/4. This is the constant in S(S+1) = C(n) − n(n−4)/4. -/
theorem spin_squared_minus_class_sum_constant (n : ℝ) (hn : 0 < n) :
    3 * n / 4 - n * (n - 1) / 4 = (-n) * (n - 4) / 4 := by
  ring

/-- For a core of n spins with total spin S = n/2, the class-sum expression S(S+1) + n(n−4)/4 equals the number of core pairs, n(n−1)/2. -/
theorem high_spin_core_class_sum_eq_pair_count (n : ℝ) (hn : 0 < n) :
    n / 2 * (n / 2 + 1) + n * (n - 4) / 4 = n * (n - 1) / 2 := by
  ring

/-- For total spin S = (n+1)/2, the class-sum expression for n+1 spins minus the high-spin core value n(n−1)/2 equals n. This difference is the sum of the s–d swaps, C(n+1) − C(n), in the higher-spin level. -/
theorem sd_swap_sum_higher_spin_eq_n (n : ℝ) (hn : 0 < n) :
    (n + 1) / 2 * ((n + 1) / 2 + 1) + (n + 1) * (n - 3) / 4 - n * (n - 1) / 2 = n := by
  ring

/-- For total spin S = (n−1)/2, the class-sum expression for n+1 spins minus the high-spin core value n(n−1)/2 equals −1. This difference is the sum of the s–d swaps, C(n+1) − C(n), in the lower-spin level. -/
theorem sd_swap_sum_lower_spin_eq_neg_one (n : ℝ) (hn : 0 < n) :
    (n - 1) / 2 * ((n - 1) / 2 + 1) + (n + 1) * (n - 3) / 4 - n * (n - 1) / 2 = -1 := by
  ring

end SpinSwapClassSumsBehindThe
